import Mathlib

/-!
# Delta barrier at the centre of a box: slope jump and weak-barrier energy terms

A particle of mass m moves on 0 < x < L between impenetrable walls, with a barrier g·δ(x − L/2) of strength g at the centre; hb is the reduced Planck constant ħ. A state symmetric about the centre, with wavenumber k and unit amplitude, is sin(kx) on the left half and sin(k(L − x)) on the right half. With θ = kL/2 and β = mgL/(2ħ²), its energy is 2ħ²θ²/(mL²), and matching at the barrier gives −θ cot θ = β. For the level with odd quantum number n, the weak-barrier expansion of this condition, taken here as a premise, is θ² = θₙ² + 2β − β²/θₙ² + O(β³), where θₙ = nπ/2. In the theorems L, k, g, m, hb and n are positive real numbers.
-/

open Real

namespace DeltaBarrierAtTheCentreOf

/-- At the centre x = L/2, the slope of the right piece sin(k(L − x)) minus the slope of the left piece sin(kx) equals −2k cos(kL/2). -/
theorem symmetric_state_slope_jump_at_centre (L k : ℝ) (hL : 0 < L) (hk : 0 < k) :
    deriv (fun x ↦ sin (k * (L - x))) (L / 2) - deriv (fun x ↦ sin (k * x)) (L / 2) = (-2) * k * cos (k * L / 2) := by
  have hder1 : HasDerivAt (fun x ↦ sin (k * (L - x))) _ (L / 2) :=
    (((hasDerivAt_id' _).const_sub L).const_mul k).sin
  have hder2 : HasDerivAt (fun x ↦ sin (k * x)) _ (L / 2) :=
    ((hasDerivAt_id' _).const_mul k).sin
  rw [hder1.deriv, hder2.deriv]
  ring

/-- Multiplying θₙ² + 2β − β²/θₙ², with θₙ = nπ/2 and β = mgL/(2ħ²), by 2ħ²/(mL²) gives the sum of the unperturbed energy n²π²ħ²/(2mL²), the first-order term 2g/L and the second-order term −2mg²/(n²π²ħ²). -/
theorem second_order_theta_squared_converted_to_energy (L g m hb n : ℝ) (hL : 0 < L) (hg : 0 < g) (hm : 0 < m) (hhb : 0 < hb) (hn : 0 < n) :
    2 * hb ^ 2 / (m * L ^ 2) * ((n * π / 2) ^ 2 + 2 * (m * g * L / (2 * hb ^ 2)) - (m * g * L / (2 * hb ^ 2)) ^ 2 / (n * π / 2) ^ 2) = n ^ 2 * π ^ 2 * hb ^ 2 / (2 * m * L ^ 2) + 2 * g / L - 2 * m * g ^ 2 / (n ^ 2 * π ^ 2 * hb ^ 2) := by
  field_simp

end DeltaBarrierAtTheCentreOf
